import Mathlib

/-!
# Response of the condensed yield of ammonium bromide to the feed pressures and the equilibrium pressure product

Gaseous NH₃ and HBr in a dilute stream of inert gas form solid ammonium bromide, with the equilibrium NH₄Br(s) ⇌ NH₃(g) + HBr(g). The gases are ideal, the solid is pure, the total pressure is constant, no solid is present at the start, and no other reaction occurs.

u and v are the partial pressures of NH₃ and HBr after mixing but before reaction. k is the product of the two partial pressures in equilibrium with the solid. For u·v > k, solid forms, and at equilibrium X = (u + v − S)/2 is the condensed amount in pressure units, with S = √((u − v)² + 4k). The residual partial pressures are then u − X for NH₃ and v − X for HBr, and S is their sum.
-/

open Real

namespace ResponseOfTheCondensedYieldOf

/-- The derivative of the condensed amount with respect to the initial NH₃ pressure u, at fixed v and k, is (v − X)/S. This is the share of HBr in the sum of the residual partial pressures. -/
theorem deriv_yield_wrt_ammonia_eq_residual_hbr_share (u v k S X : ℝ) (hu : 0 < u) (hv : 0 < v) (hk : 0 < k) (hne : S ≠ 0)
    (eS : S = √((u - v) ^ 2 + 4 * k)) (eX : X = (u + v - S) / 2) :
    deriv (fun u ↦ (u + v - √((u - v) ^ 2 + 4 * k)) / 2) u = (v - X) / S := by
  subst eX eS
  have hder : HasDerivAt (fun u ↦ (u + v - √((u - v) ^ 2 + 4 * k)) / 2) _ u :=
    (((hasDerivAt_id' _).add_const v).fun_sub (((((hasDerivAt_id' _).sub_const v).fun_pow 2).add_const (4 * k)).sqrt (by positivity))).div_const 2
  rw [hder.deriv]
  field_simp
  ring

/-- The derivative of the condensed amount with respect to the initial HBr pressure v, at fixed u and k, is (u − X)/S. This is the share of NH₃ in the sum of the residual partial pressures. -/
theorem deriv_yield_wrt_hbr_eq_residual_ammonia_share (u v k S X : ℝ) (hu : 0 < u) (hv : 0 < v) (hk : 0 < k) (hne : S ≠ 0)
    (eS : S = √((u - v) ^ 2 + 4 * k)) (eX : X = (u + v - S) / 2) :
    deriv (fun v ↦ (u + v - √((u - v) ^ 2 + 4 * k)) / 2) v = (u - X) / S := by
  subst eX eS
  have hder : HasDerivAt (fun v ↦ (u + v - √((u - v) ^ 2 + 4 * k)) / 2) _ v :=
    (((hasDerivAt_id' _).const_add u).fun_sub (((((hasDerivAt_id' _).const_sub u).fun_pow 2).add_const (4 * k)).sqrt (by positivity))).div_const 2
  rw [hder.deriv]
  field_simp
  ring

/-- The derivative of the condensed amount with respect to the equilibrium pressure product k, at fixed u and v, is −1/S, the negative reciprocal of the sum of the residual partial pressures. -/
theorem deriv_yield_wrt_pressure_product_eq_neg_inv_residual_sum (u v k S : ℝ) (hu : 0 < u) (hv : 0 < v) (hk : 0 < k) (hne : S ≠ 0)
    (eS : S = √((u - v) ^ 2 + 4 * k)) :
    deriv (fun k ↦ (u + v - √((u - v) ^ 2 + 4 * k)) / 2) k = (-1) / S := by
  subst eS
  have hder : HasDerivAt (fun k ↦ (u + v - √((u - v) ^ 2 + 4 * k)) / 2) _ k :=
    (((((hasDerivAt_id' _).const_mul 4).const_add ((u - v) ^ 2)).sqrt (by positivity)).const_sub (u + v)).div_const 2
  rw [hder.deriv]
  ring

end ResponseOfTheCondensedYieldOf
